import Mathlib

/-!
# Formic acid oxidation on platinum under square-wave potential switching

A platinum electrode in formic acid solution switches periodically between two potentials, states 1 and 2. In the model, identical, independent sites are filled by irreversible adsorption of formic acid as CO and emptied by irreversible oxidation of this CO to CO₂. The rates are constant within each state, and the coverage (fraction of filled sites) repeats every period.

For state j = 1, 2, adj is the filling rate of an empty site, rmj the emptying rate of a filled site, and Sj the duration. Lj = adj + rmj, Hj = adj/Lj is the static coverage, and Zj = exp(−Lj·Sj). Yj is the coverage at the start of the state minus Hj. The time since the start of state 1 is w. The fraction of the period spent in state j is dj; ma and mb are the time-averaged filling and emptying rates.
-/

open Real

namespace FormicAcidOxidationOnPlatinumUnder

/-- In state 1, the time derivative of the coverage H1 + Y1·exp(−L1·w) equals the filling rate times the empty fraction minus the emptying rate times the filled fraction. -/
theorem coverage_in_state_one_satisfies_rate_equation (ad1 rm1 ad2 rm2 S1 S2 w L1 H1 L2 H2 Z1 Z2 Y1 : ℝ) (had1 : 0 < ad1) (hrm1 : 0 < rm1)
    (had2 : 0 < ad2) (hrm2 : 0 < rm2) (hS1 : 0 < S1) (hS2 : 0 < S2) (hw : 0 < w)
    (hne : 1 - Z1 * Z2 ≠ 0)
    (hne1 : 1 - exp ((-(ad1 + rm1)) * S1) * exp ((-(ad2 + rm2)) * S2) ≠ 0)
    (eL1 : L1 = ad1 + rm1) (eH1 : H1 = ad1 / L1) (eL2 : L2 = ad2 + rm2) (eH2 : H2 = ad2 / L2)
    (eZ1 : Z1 = exp ((-L1) * S1)) (eZ2 : Z2 = exp ((-L2) * S2))
    (eY1 : Y1 = (-(H1 - H2)) * (1 - Z2) / (1 - Z1 * Z2)) :
    deriv (fun w ↦ ad1 / (ad1 + rm1) + (-(ad1 / (ad1 + rm1) - ad2 / (ad2 + rm2))) * (1 - exp ((-(ad2 + rm2)) * S2)) / (1 - exp ((-(ad1 + rm1)) * S1) * exp ((-(ad2 + rm2)) * S2)) * exp ((-(ad1 + rm1)) * w)) w = ad1 * (1 - H1 - Y1 * exp ((-L1) * w)) - rm1 * (H1 + Y1 * exp ((-L1) * w)) := by
  subst eY1 eZ2 eZ1 eH2 eL2 eH1 eL1
  have hder : HasDerivAt (fun w ↦ ad1 / (ad1 + rm1) + (-(ad1 / (ad1 + rm1) - ad2 / (ad2 + rm2))) * (1 - exp ((-(ad2 + rm2)) * S2)) / (1 - exp ((-(ad1 + rm1)) * S1) * exp ((-(ad2 + rm2)) * S2)) * exp ((-(ad1 + rm1)) * w)) _ w :=
    (((hasDerivAt_id' _).const_mul (-(ad1 + rm1))).exp.const_mul ((-(ad1 / (ad1 + rm1) - ad2 / (ad2 + rm2))) * (1 - exp ((-(ad2 + rm2)) * S2)) / (1 - exp ((-(ad1 + rm1)) * S1) * exp ((-(ad2 + rm2)) * S2)))).const_add (ad1 / (ad1 + rm1))
  rw [hder.deriv]
  field_simp
  ring

/-- The coverage at the end of state 1 equals the coverage at the start of state 2. -/
theorem coverage_continuous_from_state_one_to_state_two (ad1 rm1 ad2 rm2 S1 S2 L1 H1 L2 H2 Z1 Z2 Y1 Y2 : ℝ) (had1 : 0 < ad1) (hrm1 : 0 < rm1)
    (had2 : 0 < ad2) (hrm2 : 0 < rm2) (hS1 : 0 < S1) (hS2 : 0 < S2) (hne : 1 - Z1 * Z2 ≠ 0)
    (eL1 : L1 = ad1 + rm1) (eH1 : H1 = ad1 / L1) (eL2 : L2 = ad2 + rm2) (eH2 : H2 = ad2 / L2)
    (eZ1 : Z1 = exp ((-L1) * S1)) (eZ2 : Z2 = exp ((-L2) * S2))
    (eY1 : Y1 = (-(H1 - H2)) * (1 - Z2) / (1 - Z1 * Z2))
    (eY2 : Y2 = (H1 - H2) * (1 - Z1) / (1 - Z1 * Z2)) :
    H1 + Y1 * Z1 = H2 + Y2 := by
  subst eY2 eY1 eZ2 eZ1 eH2 eL2 eH1 eL1
  grind

/-- The coverage at the end of state 2 equals the coverage at the start of state 1. -/
theorem coverage_continuous_from_state_two_to_state_one (ad1 rm1 ad2 rm2 S1 S2 L1 H1 L2 H2 Z1 Z2 Y1 Y2 : ℝ) (had1 : 0 < ad1) (hrm1 : 0 < rm1)
    (had2 : 0 < ad2) (hrm2 : 0 < rm2) (hS1 : 0 < S1) (hS2 : 0 < S2) (hne : 1 - Z1 * Z2 ≠ 0)
    (eL1 : L1 = ad1 + rm1) (eH1 : H1 = ad1 / L1) (eL2 : L2 = ad2 + rm2) (eH2 : H2 = ad2 / L2)
    (eZ1 : Z1 = exp ((-L1) * S1)) (eZ2 : Z2 = exp ((-L2) * S2))
    (eY1 : Y1 = (-(H1 - H2)) * (1 - Z2) / (1 - Z1 * Z2))
    (eY2 : Y2 = (H1 - H2) * (1 - Z1) / (1 - Z1 * Z2)) :
    H2 + Y2 * Z2 = H1 + Y1 := by
  subst eY2 eY1 eZ2 eZ1 eH2 eL2 eH1 eL1
  grind

/-- The CO₂ turnovers per site and period, written with the transient amplitudes Y1 and Y2, equal the turnovers at the static coverages plus a switching term proportional to the squared difference of these coverages. -/
theorem turnovers_per_period_eq_static_plus_switching_term (ad1 rm1 ad2 rm2 S1 S2 L1 H1 L2 H2 Z1 Z2 Y1 Y2 : ℝ) (had1 : 0 < ad1) (hrm1 : 0 < rm1)
    (had2 : 0 < ad2) (hrm2 : 0 < rm2) (hS1 : 0 < S1) (hS2 : 0 < S2) (hne : 1 - Z1 * Z2 ≠ 0)
    (eL1 : L1 = ad1 + rm1) (eH1 : H1 = ad1 / L1) (eL2 : L2 = ad2 + rm2) (eH2 : H2 = ad2 / L2)
    (eZ1 : Z1 = exp ((-L1) * S1)) (eZ2 : Z2 = exp ((-L2) * S2))
    (eY1 : Y1 = (-(H1 - H2)) * (1 - Z2) / (1 - Z1 * Z2))
    (eY2 : Y2 = (H1 - H2) * (1 - Z1) / (1 - Z1 * Z2)) :
    rm1 * (H1 * S1 + Y1 * (1 - Z1) / L1) + rm2 * (H2 * S2 + Y2 * (1 - Z2) / L2) = S1 * ad1 * rm1 / L1 + S2 * ad2 * rm2 / L2 + (H1 - H2) ^ 2 * (1 - Z1) * (1 - Z2) / (1 - Z1 * Z2) := by
  subst eY2 eY1 eZ2 eZ1 eH2 eL2 eH1 eL1
  field_simp
  ring

/-- The high-frequency expression for the turnover frequency, a static mean plus a switching term, equals the product of the time-averaged filling and emptying rates divided by their sum. -/
theorem high_frequency_turnover_expression_eq_averaged_rates_form (ad1 rm1 ad2 rm2 S1 S2 L1 H1 L2 H2 d1 d2 ma mb : ℝ) (had1 : 0 < ad1) (hrm1 : 0 < rm1)
    (had2 : 0 < ad2) (hrm2 : 0 < rm2) (hS1 : 0 < S1) (hS2 : 0 < S2) (eL1 : L1 = ad1 + rm1)
    (eH1 : H1 = ad1 / L1) (eL2 : L2 = ad2 + rm2) (eH2 : H2 = ad2 / L2)
    (ed1 : d1 = S1 / (S1 + S2)) (ed2 : d2 = S2 / (S1 + S2)) (ema : ma = d1 * ad1 + d2 * ad2)
    (emb : mb = d1 * rm1 + d2 * rm2) :
    d1 * ad1 * rm1 / L1 + d2 * ad2 * rm2 / L2 + (H1 - H2) ^ 2 * d1 * L1 * d2 * L2 / (d1 * L1 + d2 * L2) = ma * mb / (ma + mb) := by
  subst emb ema ed2 ed1 eH2 eL2 eH1 eL1
  field_simp
  ring

end FormicAcidOxidationOnPlatinumUnder
